import Mathlib

/-!
# Counting statistics of the SIMS detection limit for iron in silicon

Iron in silicon is measured by secondary-ion mass spectrometry (SIMS). Each sputtered lattice site independently holds iron with probability x, and each iron atom is counted with probability t, the useful yield. An independent Poisson background has known mean b counts. For N sites, the total count has the generating function (1 − x·t + x·t·z)^N·exp(b·(z − 1)) in the variable z; its derivative at z = 1 is the mean count.

For many sites and large b, the count is approximated by a Gaussian with variance equal to its mean. Let kk be the value that a standard normal variable exceeds with the chosen risk, equal for false positives and misses (1.645 for 5%). The mean signal S at the detection limit then obeys b + kk·√b = b + S − kk·√(b + S). Rearranging and squaring gives (S − kk·√b)² = kk²·(b + S).
-/

open Real

namespace CountingStatisticsOfTheSimsDetection

/-- For four sites and positive x, t and b, the derivative of the count generating function with respect to z at z = 1 is 4·x·t + b, the mean signal plus the mean background. -/
theorem mean_count_four_sites_eq_signal_plus_background (x t b : ℝ) (hx : 0 < x) (ht : 0 < t) (hb : 0 < b) :
    deriv (fun z ↦ (1 - x * t + x * t * z) ^ 4 * exp (b * (z - 1))) 1 = 4 * x * t + b := by
  have hder : HasDerivAt (fun z ↦ (1 - x * t + x * t * z) ^ 4 * exp (b * (z - 1))) _ 1 :=
    ((((hasDerivAt_id' _).const_mul (x * t)).const_add (1 - x * t)).fun_pow 4).fun_mul (((hasDerivAt_id' _).sub_const 1).const_mul b).exp
  rw [hder.deriv]
  simp
  ring

/-- For positive b and kk, the mean signal S = kk² + 2·kk·√b satisfies the squared Gaussian detection-limit condition (S − kk·√b)² = kk²·(b + S). -/
theorem gaussian_limit_signal_satisfies_squared_condition (b kk : ℝ) (hb : 0 < b) (hkk : 0 < kk) :
    (kk ^ 2 + 2 * kk * √b - kk * √b) ^ 2 = kk ^ 2 * (b + kk ^ 2 + 2 * kk * √b) := by
  grind

end CountingStatisticsOfTheSimsDetection
